import Mathlib

/-!
# Enthalpy and entropy during adiabatic melting of a superheated solid

A pulse heats a solid film above its melting temperature. The film then melts at constant pressure before any heat leaves it, so its enthalpy is conserved. Solid and liquid share the same density, the same constant heat capacity and a common temperature. Interfaces and strain carry no energy.

Here cc is the heat capacity per mass, LL the latent heat per mass, Tq the melting temperature, TT the temperature of the solid just after the pulse, and ph the liquid fraction; log is the natural logarithm. Measured from the solid at Tq, a mixture at temperature θ has the enthalpy per mass (1 − ph)·cc·(θ − Tq) + ph·(LL + cc·(θ − Tq)) and the entropy per mass cc·log(θ/Tq) + ph·LL/Tq. Both theorems insert θ = TT − ph·LL/cc, the temperature of the film as it melts.
-/

open Real

namespace EnthalpyAndEntropyDuringAdiabaticMelting

/-- At liquid fraction ph and temperature TT − ph·LL/cc, the enthalpies per mass of solid and liquid, weighted by their fractions, add up to cc·(TT − Tq), the enthalpy per mass of the superheated solid before melting. -/
theorem mixture_enthalpy_eq_superheated_solid_enthalpy (cc LL Tq TT ph : ℝ) (hcc : 0 < cc) (hLL : 0 < LL) (hTq : 0 < Tq) (hTT : 0 < TT)
    (hph : 0 < ph) :
    (1 - ph) * cc * (TT - ph * LL / cc - Tq) + ph * (LL + cc * (TT - ph * LL / cc - Tq)) = cc * (TT - Tq) := by
  field_simp
  ring

/-- Along the path of constant enthalpy θ = TT − ph·LL/cc, the derivative of the entropy per mass with respect to the liquid fraction ph is LL·(1/Tq − 1/θ), provided θ ≠ 0. -/
theorem entropy_deriv_liquid_fraction_at_constant_enthalpy (cc LL Tq TT ph : ℝ) (hcc : 0 < cc) (hLL : 0 < LL) (hTq : 0 < Tq) (hTT : 0 < TT)
    (hph : 0 < ph) (hne : TT - ph * LL / cc ≠ 0) :
    deriv (fun ph ↦ cc * log ((TT - ph * LL / cc) / Tq) + ph * LL / Tq) ph = LL * (1 / Tq - 1 / (TT - ph * LL / cc)) := by
  have hder : HasDerivAt (fun ph ↦ cc * log ((TT - ph * LL / cc) / Tq) + ph * LL / Tq) _ ph :=
    (((((((hasDerivAt_id' _).mul_const LL).div_const cc).const_sub TT).div_const Tq).log (by positivity)).const_mul cc).fun_add (((hasDerivAt_id' _).mul_const LL).div_const Tq)
  rw [hder.deriv]
  field_simp
  ring

end EnthalpyAndEntropyDuringAdiabaticMelting
